import Mathlib

/-!
# Side faces of a molten solder stripe between offset pads

A molten solder stripe joins two equal, parallel rectangular pads and stays pinned to their long edges. The upper pad is offset sideways, normal to these edges, by D, and the vertical gap between the pads is H. The stripe is viewed in cross-section.

In a model with one movable point per side, each liquid side consists of two straight segments that meet at half height. There, u is the horizontal distance of the meeting point from the straight line between the pinned ends, positive in the direction of the offset.

For a smoothly curved side, a is the horizontal displacement from the lower pad edge and z is the height above the lower pad. Then x = ∂a/∂z is the local slope of the side, and y = D/H is the slope of the flat side with the same pinned ends.
-/

open Real

namespace SideFacesOfAMoltenSolder

/-- The length of a liquid side made of two segments has zero derivative with respect to the displacement u of its meeting point at u = 0, where the side is straight. -/
theorem side_length_stationary_at_straight_side (D H : ℝ) (hD : 0 < D) (hH : 0 < H) :
    deriv (fun u ↦ √((D / 2 + u) ^ 2 + H ^ 2 / 4) + √((D / 2 - u) ^ 2 + H ^ 2 / 4)) 0 = 0 := by
  have hder : HasDerivAt (fun u ↦ √((D / 2 + u) ^ 2 + H ^ 2 / 4) + √((D / 2 - u) ^ 2 + H ^ 2 / 4)) _ 0 :=
    (((((hasDerivAt_id' _).const_add (D / 2)).fun_pow 2).add_const (H ^ 2 / 4)).sqrt (by positivity)).fun_add (((((hasDerivAt_id' _).const_sub (D / 2)).fun_pow 2).add_const (H ^ 2 / 4)).sqrt (by positivity))
  rw [hder.deriv]
  ring

/-- For a positive local slope x of the curved side and a positive slope y of the flat side, (1 + x²)(1 + y²) exceeds (1 + xy)² by exactly the squared slope difference (x − y)². -/
theorem slope_difference_sq_identity (x y : ℝ) (hx : 0 < x) (hy : 0 < y) :
    (1 + x ^ 2) * (1 + y ^ 2) - (1 + x * y) ^ 2 = (x - y) ^ 2 := by
  ring

end SideFacesOfAMoltenSolder
